import Mathlib

/-!
# Power penalty of a pump purge in plasma CF₄ abatement

A plasma unit destroys dilute CF₄ in an exhaust stream, either before a vacuum pump or after it, where the pump's nitrogen purge has joined the stream. Every gas molecule passing through the unit is taken to receive the same energy x, and CF₄ to be lost, per unit of x, at a rate equal to the amount left divided by k. The surviving fraction is then exp(−x/k).

The molecular flows (molecules per time) are f for the process gas and g for the purge. The plasma powers that reduce CF₄ by a factor e are ea before the pump and eb after it. The corresponding energies per molecule of total gas are ea/f and eb/(f + g), and the dilution factor is 1 + g/f.
-/

open Real

namespace PowerPenaltyOfAPumpPurge

/-- The derivative of the surviving fraction exp(−x/k) with respect to the energy per molecule x is minus the surviving fraction divided by k. -/
theorem deriv_surviving_fraction (x k : ℝ) (hx : 0 < x) (hk : 0 < k) :
    deriv (fun x ↦ exp ((-x) / k)) x = (-exp ((-x) / k)) / k := by
  have hder : HasDerivAt (fun x ↦ exp ((-x) / k)) _ x :=
    ((hasDerivAt_id' _).fun_neg.div_const k).exp
  rw [hder.deriv]
  ring

/-- The relative sensitivity of the dilution factor 1 + g/f to the purge flow g is g/(f + g). -/
theorem dilution_factor_sensitivity_to_purge_flow (f g : ℝ) (hf : 0 < f) (hg : 0 < g) :
    g * deriv (fun g ↦ log (1 + g / f)) g = g / (f + g) := by
  have hder : HasDerivAt (fun g ↦ log (1 + g / f)) _ g :=
    (((hasDerivAt_id' _).div_const f).const_add 1).log (by positivity)
  rw [hder.deriv]
  field_simp

/-- The relative sensitivity of the dilution factor 1 + g/f to the process flow f is −g/(f + g). -/
theorem dilution_factor_sensitivity_to_process_flow (f g : ℝ) (hf : 0 < f) (hg : 0 < g) :
    f * deriv (fun f ↦ log (1 + g / f)) f = (-g) / (f + g) := by
  have hder : HasDerivAt (fun f ↦ log (1 + g / f)) _ f :=
    (((hasDerivAt_const _ g).fun_div (hasDerivAt_id' _) (by positivity)).const_add 1).log (by positivity)
  rw [hder.deriv]
  field_simp
  ring

/-- The dilution factor times the ratio of the energies per molecule after and before the pump has a logarithm whose derivative with respect to the process flow f is zero, with g, ea and eb held fixed. -/
theorem deriv_log_power_penalty_process_flow_eq_zero (f g ea eb : ℝ) (hf : 0 < f) (hg : 0 < g) (hea : 0 < ea) (heb : 0 < eb) :
    deriv (fun f ↦ log ((1 + g / f) * (eb / (f + g)) / (ea / f))) f = 0 := by
  have hder : HasDerivAt (fun f ↦ log ((1 + g / f) * (eb / (f + g)) / (ea / f))) _ f :=
    (((((hasDerivAt_const _ g).fun_div (hasDerivAt_id' _) (by positivity)).const_add 1).fun_mul ((hasDerivAt_const _ eb).fun_div ((hasDerivAt_id' _).add_const g) (by positivity))).fun_div ((hasDerivAt_const _ ea).fun_div (hasDerivAt_id' _) (by positivity)) (by positivity)).log (by positivity)
  rw [hder.deriv]
  field_simp
  ring

/-- The logarithm of the same product has zero derivative with respect to the purge flow g, with f, ea and eb held fixed. -/
theorem deriv_log_power_penalty_purge_flow_eq_zero (f g ea eb : ℝ) (hf : 0 < f) (hg : 0 < g) (hea : 0 < ea) (heb : 0 < eb) :
    deriv (fun g ↦ log ((1 + g / f) * (eb / (f + g)) / (ea / f))) g = 0 := by
  have hder : HasDerivAt (fun g ↦ log ((1 + g / f) * (eb / (f + g)) / (ea / f))) _ g :=
    (((((hasDerivAt_id' _).div_const f).const_add 1).fun_mul ((hasDerivAt_const _ eb).fun_div ((hasDerivAt_id' _).const_add f) (by positivity))).div_const (ea / f)).log (by positivity)
  rw [hder.deriv]
  field_simp
  ring

end PowerPenaltyOfAPumpPurge
